import Mathlib

/-!
# First thermal correction to multiphonon capture

A defect captures a carrier and releases the energy as phonons of one harmonic mode. Capture shifts the equilibrium position of the mode but not its angular frequency ω. The electronic matrix element is constant, and the mode starts in thermal equilibrium at temperature T.

Here j is the number of phonons released, and s is the Huang–Rhys factor, the relaxation energy divided by ħω. The ratio of the squared vibrational overlap for the transition from one quantum to j + 1 quanta to that from zero to j quanta is (j + 1 − s)²/(j + 1). This ratio minus 1 is the coefficient of exp(−x) in the relative thermal change of the capture weight.

Further, x = ħω/(k_B T), with ħ the reduced Planck constant and k_B the Boltzmann constant. The one-phonon Boltzmann factor is exp(−x), and the mean phonon number is 1/(exp(x) − 1).
-/

open Real

namespace FirstThermalCorrectionToMultiphononCapture

/-- The first-order thermal coefficient of the capture weight, given as the ratio of the squared overlaps minus 1, equals j − 2s + s²/(j + 1). -/
theorem first_thermal_coefficient_expanded (s j : ℝ) (hs : 0 < s) (hne : j + 1 ≠ 0) :
    (j + 1 - s) ^ 2 / (j + 1) - 1 = j - 2 * s + s ^ 2 / (j + 1) := by
  field_simp
  ring

/-- The mean phonon number minus the one-phonon Boltzmann factor equals the product of the two. -/
theorem mean_phonon_number_sub_boltzmann_factor (x : ℝ) (hx : 0 < x) (hne : exp x - 1 ≠ 0) :
    1 / (exp x - 1) - exp (-x) = exp (-x) / (exp x - 1) := by
  simp only [Real.exp_add, Real.exp_sub, Real.exp_neg]
  field_simp
  ring

end FirstThermalCorrectionToMultiphononCapture
